import Mathlib

/-!
# Potential under an insulated gate: interface condition and edge slopes

A gate at potential pG lies on a dielectric (capacitance per area Cg) over a depleted channel layer (thickness t, absolute permittivity ec) with interface sheet charge density sg. The dielectric's field is normal to the gate. The layer's potential is parabolic in depth, with zero slope at the back and thickness average p. With g its downward derivative at the interface, the interface potential is p − g·t/3. With λ² = ec·t/Cg + t²/3, the average potential minus its long-gate value, u, obeys d²u/dz² = u, where z is distance from the gate's source edge divided by λ. Thus u = (a·sinh(l − z) + b·sinh z)/sinh l, where l is gate length divided by λ, and a, b are u at the source and drain edges. In the first theorem, a is instead an arbitrary positive number added to both sides.
-/

open Real

namespace PotentialUnderAnInsulatedGateInterface

/-- For positive t, p, ec, Cg, sg and pG, the slope g = t·(p − pG − sg/Cg)/λ², with λ² = ec·t/Cg + t²/3, satisfies Gauss's law at the interface, Cg·(p − g·t/3 − pG) − sg − ec·g = 0. The equation is stated with a added to both sides. -/
theorem interface_slope_satisfies_gauss_law (t p ec Cg sg pG a : ℝ) (ht : 0 < t) (hp : 0 < p) (hec : 0 < ec) (hCg : 0 < Cg)
    (hsg : 0 < sg) (hpG : 0 < pG) (ha : 0 < a) :
    Cg * (p - t * (p - pG - sg / Cg) / (ec * t / Cg + t ^ 2 / 3) * t / 3 - pG) - sg - ec * (t * (p - pG - sg / Cg) / (ec * t / Cg + t ^ 2 / 3)) + a = a := by
  field_simp
  ring

/-- For positive edge values a, b and positive reduced gate length l, the derivative du/dz at the source edge z = 0 equals (b − a·cosh l)/sinh l. -/
theorem potential_slope_at_source_edge (a b l : ℝ) (ha : 0 < a) (hb : 0 < b) (hl : 0 < l) :
    deriv (fun z ↦ (a * sinh (l - z) + b * sinh z) / sinh l) 0 = (b - a * cosh l) / sinh l := by
  have hder : HasDerivAt (fun z ↦ (a * sinh (l - z) + b * sinh z) / sinh l) _ 0 :=
    ((((hasDerivAt_id' _).const_sub l).sinh.const_mul a).fun_add ((hasDerivAt_id' _).sinh.const_mul b)).div_const (sinh l)
  rw [hder.deriv]
  simp
  ring

/-- For positive edge values a, b and positive reduced gate length l, the derivative du/dz at the drain edge z = l equals (b·cosh l − a)/sinh l. -/
theorem potential_slope_at_drain_edge (a b l : ℝ) (ha : 0 < a) (hb : 0 < b) (hl : 0 < l) :
    deriv (fun z ↦ (a * sinh (l - z) + b * sinh z) / sinh l) l = (b * cosh l - a) / sinh l := by
  have hder : HasDerivAt (fun z ↦ (a * sinh (l - z) + b * sinh z) / sinh l) _ l :=
    ((((hasDerivAt_id' _).const_sub l).sinh.const_mul a).fun_add ((hasDerivAt_id' _).sinh.const_mul b)).div_const (sinh l)
  rw [hder.deriv]
  simp
  ring

end PotentialUnderAnInsulatedGateInterface
